import Mathlib

/-!
# Algebraic steps for the exchange and Coulomb integrals of H₂

Two nuclei a distance R apart carry normalised 1s orbitals a and b with equal exponent ζ (atomic units); p = ζR > 0. An electron at distances r_a, r_b from them has spheroidal coordinate ξ = (r_a + r_b)/R, and u = p(ξ − 1).

These results are taken as given. The overlap integral is Sa = exp(−p)·sa, with sa = 1 + p + p²/3; replacing p by −p gives Sb = exp(p)·sb, with sb = 1 − p + p²/3. The overlap charge inside the spheroid ξ is Sa − exp(−pξ)g(ξ), where g(ξ) = 1 + pξ + p²P₂(ξ)/3 and P₂(ξ) = (3ξ² − 1)/2. The exchange integral (ab|ab) involves q(ξ), the polynomial quotient of g² by ξ² − 1. Further, jp = ⟨a|1/r_b|a⟩/ζ and k(p) = (1 + p)exp(−p) = ⟨a|1/r_a|b⟩/ζ. Cp denotes the closed form for the Coulomb integral (aa|bb) divided by ζ.
-/

open Real

namespace AlgebraicStepsForTheExchangeAnd

/-- At ξ = 1, the product exp(−pξ)g(ξ) equals the overlap integral Sa. -/
theorem exp_mul_g_at_one_eq_overlap (p sa Sa : ℝ) (hp : 0 < p) (esa : sa = 1 + p + p ^ 2 / 3) (eSa : Sa = exp (-p) * sa) :
    exp ((-p) * 1) * (1 + p * 1 + p ^ 2 * ((3 * 1 ^ 2 - 1) / 2) / 3) = Sa := by
  subst eSa esa
  ring

/-- At ξ = −1, the product exp(−pξ)g(ξ) equals Sb, the overlap expression with p replaced by −p. -/
theorem exp_mul_g_at_neg_one_eq_overlap_at_neg_p (p sb Sb : ℝ) (hp : 0 < p) (esb : sb = 1 - p + p ^ 2 / 3) (eSb : Sb = exp p * sb) :
    exp ((-p) * (-1)) * (1 + p * (-1) + p ^ 2 * ((3 * (-1) ^ 2 - 1) / 2) / 3) = Sb := by
  subst eSb esb
  ring

/-- At ξ = 1 + u/p with u > 0, the polynomial g(ξ) of the overlap charge equals sa + (1 + p)u + u²/2. -/
theorem g_in_shifted_variable (p u sa : ℝ) (hp : 0 < p) (hu : 0 < u) (esa : sa = 1 + p + p ^ 2 / 3) :
    1 + p * (1 + u / p) + p ^ 2 * ((3 * (1 + u / p) ^ 2 - 1) / 2) / 3 = sa + (1 + p) * u + u ^ 2 / 2 := by
  subst esa
  field_simp
  ring

/-- At ξ = 1 + u/p with u > 0, the polynomial q(ξ) = p²[2 + p²/3 + pξ + p²(ξ² − 1)/4] equals p²[1 + sa + (1 + p/2)u + u²/4]. -/
theorem quotient_q_in_shifted_variable (p u sa : ℝ) (hp : 0 < p) (hu : 0 < u) (esa : sa = 1 + p + p ^ 2 / 3) :
    p ^ 2 * (2 + p ^ 2 / 3 + p * (1 + u / p) + p ^ 2 * ((1 + u / p) ^ 2 - 1) / 4) = p ^ 2 * (1 + sa + (1 + p / 2) * u + u ^ 2 / 4) := by
  subst esa
  field_simp
  ring

/-- Subtracting one eighth of the overlap expression evaluated at 2p and one quarter of k(2p) from jp = 1/p − (1 + 1/p)exp(−2p) gives Cp = 1/p − exp(−2p)(1/p + 11/8 + 3p/4 + p²/6). -/
theorem coulomb_integral_terms_combine_to_closed_form (p Cp jp : ℝ) (hp : 0 < p)
    (eCp : Cp = 1 / p - exp ((-2) * p) * (1 / p + 11 / 8 + 3 * p / 4 + p ^ 2 / 6))
    (ejp : jp = 1 / p - (1 + 1 / p) * exp ((-2) * p)) :
    jp - exp (-(2 * p)) * (1 + 2 * p + (2 * p) ^ 2 / 3) / 8 - (1 + 2 * p) * exp (-(2 * p)) / 4 = Cp := by
  subst ejp eCp
  ring

end AlgebraicStepsForTheExchangeAnd
